import Mathlib

/-!
# Error bounds for the Hubbard exchange gadget and for minimising its density functional

A half-filled Hubbard model on a bipartite lattice has Ns sites, Ls bonds, on-site repulsion Us, hopping energy x·Us and exchange energy J = 4x²·Us. In Zeeman fields J·hᵢ, with bet = ½∑|hᵢ|, it approximates a Heisenberg model for small x. The norms of the hopping and Zeeman terms are at most tau = 2x·Us·Ls and zt = J·bet.

The ground-state energy over J is the minimum, over spin moments, of g = (density functional + field energy)/J, whose values lie in an interval of width Ws. After smoothing with parameter κ, g is minimised by ns projected gradient steps of size α. The gradient estimates have length at most Lam and come from an oracle with error at most η. The target mean excess over the minimum is ep.

The error bounds are taken as given; the theorems evaluate them algebraically.
-/

open Real

namespace ErrorBoundsForTheHubbardExchange

/-- The bounds on the two remainder terms left after eliminating doubly occupied states, added and divided by the exchange energy J = 4x²·Us, equal (136·Ls⁴ + 8·Ls²·bet)·x². -/
theorem gadget_remainder_bounds_sum_in_exchange_units (x Us bet Ls tau zt : ℝ) (hx : 0 < x) (hUs : 0 < Us) (hbet : 0 < bet) (hLs : 0 < Ls)
    (etau : tau = 2 * x * Us * Ls) (ezt : zt = 4 * x ^ 2 * Us * bet) :
    (tau ^ 2 * (2 * zt + 2 * tau ^ 2 / Us) / Us ^ 2 + tau ^ 2 * (4 * tau) ^ 2 * (2 / Us) / Us ^ 2) / (4 * x ^ 2 * Us) = (136 * Ls ^ 4 + 8 * Ls ^ 2 * bet) * x ^ 2 := by
  subst ezt etau
  field_simp
  ring

/-- For the step size α = √(Ns/ns)/Lam, the terms Ns/(2α·ns) and α·Lam²/2 of the gradient-descent error bound add up to Lam·√(Ns/ns). -/
theorem descent_error_terms_at_chosen_step_size (Ns ns Lam : ℝ) (hNs : 0 < Ns) (hns : 0 < ns) (hLam : 0 < Lam) :
    Ns / (2 * (√(Ns / ns) / Lam) * ns) + √(Ns / ns) / Lam * Lam ^ 2 / 2 = Lam * √(Ns / ns) := by
  grind

/-- For the smoothing parameter κ = ep/(3·Ws) and the oracle accuracy η = ep²/(64·Ns·Ws), the bound κ·Ws + (4√3·Ns/κ)·2η on the mean excess equals (1/3 + 3√3/8)·ep. -/
theorem mean_excess_bound_at_chosen_smoothing_and_accuracy (Ns Ws ep : ℝ) (hNs : 0 < Ns) (hWs : 0 < Ws) (hep : 0 < ep) :
    ep / (3 * Ws) * Ws + 4 * √3 * Ns / (ep / (3 * Ws)) * 2 * (ep ^ 2 / (64 * Ns * Ws)) = (1 / 3 + 3 * √3 / 8) * ep := by
  field_simp
  ring

end ErrorBoundsForTheHubbardExchange
